import Mathlib

/-!
# Elastic model of a misfitting solute in a crystal

A spherical solute of unstressed volume V_B is bonded into a spherical cavity of unstressed volume V_A and radius a, at the centre of a matrix sphere of radius R. Both materials are isotropic and linear elastic, the misfit is small, and the outer surface is free of traction.

KA and KB are the bulk moduli of matrix and solute, mA is the shear modulus of the matrix, and eta = (V_B − V_A)/V_A is the relative misfit. The solute fraction is x = a³/R³. At distance r from the centre, the radial displacement in the matrix is u = al·r + be/r². The conditions at the two surfaces fix al as als and be/a³ as bs; ps is the pressure in the solute. fs is the volume change of the whole sphere per solute in the dilute limit, divided by V_B − V_A.
-/

open Real

namespace ElasticModelOfAMisfittingSolute

/-- For the displacement al·r + be/r², Hooke's law gives the radial stress 3·KA·al − 4·mA·be/r³ in the matrix. -/
theorem radial_stress_in_matrix (r al be KA mA u : ℝ) (hr : 0 < r) (hal : 0 < al) (hbe : 0 < be) (hKA : 0 < KA)
    (hmA : 0 < mA) (eu : u = al * r + be / r ^ 2) :
    (KA - 2 * mA / 3) * (deriv (fun r ↦ al * r + be / r ^ 2) r + 2 * u / r) + 2 * mA * deriv (fun r ↦ al * r + be / r ^ 2) r = 3 * KA * al - 4 * mA * be / r ^ 3 := by
  subst eu
  have hder : HasDerivAt (fun r ↦ al * r + be / r ^ 2) _ r :=
    ((hasDerivAt_id' _).const_mul al).fun_add ((hasDerivAt_const _ be).fun_div ((hasDerivAt_id' _).fun_pow 2) (by positivity))
  rw [hder.deriv]
  field_simp
  ring

/-- The derivative of the sphere's relative volume change, 3(als + bs·x), with respect to the solute fraction x is eta·fs at x = 0. -/
theorem dilute_slope_of_relative_volume_change (KA KB mA eta fs : ℝ) (hKA : 0 < KA) (hKB : 0 < KB) (hmA : 0 < mA) (heta : 0 < eta)
    (hne : 3 * KB + 4 * mA * 0 * KB / KA + 4 * mA * (1 - 0) ≠ 0)
    (efs : fs = KB * (3 * KA + 4 * mA) / (KA * (3 * KB + 4 * mA))) :
    deriv (fun x ↦ 3 * (4 * mA * x * (KB * eta / (3 * KB + 4 * mA * x * KB / KA + 4 * mA * (1 - x))) / (3 * KA) + KB * eta / (3 * KB + 4 * mA * x * KB / KA + 4 * mA * (1 - x)) * x)) 0 = eta * fs := by
  subst efs
  have hder : HasDerivAt (fun x ↦ 3 * (4 * mA * x * (KB * eta / (3 * KB + 4 * mA * x * KB / KA + 4 * mA * (1 - x))) / (3 * KA) + KB * eta / (3 * KB + 4 * mA * x * KB / KA + 4 * mA * (1 - x)) * x)) _ 0 :=
    (((((hasDerivAt_id' _).const_mul (4 * mA)).fun_mul ((hasDerivAt_const _ (KB * eta)).fun_div ((((((hasDerivAt_id' _).const_mul (4 * mA)).mul_const KB).div_const KA).const_add (3 * KB)).fun_add (((hasDerivAt_id' _).const_sub 1).const_mul (4 * mA))) (by positivity))).div_const (3 * KA)).fun_add (((hasDerivAt_const _ (KB * eta)).fun_div ((((((hasDerivAt_id' _).const_mul (4 * mA)).mul_const KB).div_const KA).const_add (3 * KB)).fun_add (((hasDerivAt_id' _).const_sub 1).const_mul (4 * mA))) (by positivity)).fun_mul (hasDerivAt_id' _))).const_mul 3
  rw [hder.deriv]
  field_simp
  ring

/-- The hydrostatic stresses 3·KA·als in the matrix and −ps in the solute, weighted by the volume fractions 1 − x and x, add up to zero. -/
theorem mean_stress_vanishes (KA KB mA x eta bs als ps : ℝ) (hKA : 0 < KA) (hKB : 0 < KB) (hmA : 0 < mA) (hx : 0 < x)
    (heta : 0 < eta) (hne : 3 * KB + 4 * mA * x * KB / KA + 4 * mA * (1 - x) ≠ 0)
    (ebs : bs = KB * eta / (3 * KB + 4 * mA * x * KB / KA + 4 * mA * (1 - x)))
    (eals : als = 4 * mA * x * bs / (3 * KA)) (eps : ps = 4 * mA * (1 - x) * bs) :
    3 * KA * als * (1 - x) - ps * x = 0 := by
  subst eps eals ebs
  field_simp
  ring

/-- The volume change per solute in units of V_A is the same whether it is calculated from the misfit and the solute pressure or from the displacement of the outer surface. -/
theorem volume_change_from_pressure_eq_from_displacement (KA KB mA x eta bs als ps : ℝ) (hKA : 0 < KA) (hKB : 0 < KB) (hmA : 0 < mA) (hx : 0 < x)
    (heta : 0 < eta) (hne : 3 * KB + 4 * mA * x * KB / KA + 4 * mA * (1 - x) ≠ 0)
    (ebs : bs = KB * eta / (3 * KB + 4 * mA * x * KB / KA + 4 * mA * (1 - x)))
    (eals : als = 4 * mA * x * bs / (3 * KA)) (eps : ps = 4 * mA * (1 - x) * bs) :
    eta - ps * (1 / KB - 1 / KA) = 3 * (als / x + bs) := by
  subst eps eals ebs
  grind

/-- The difference between fs and 1, its value for linear volume mixing, is 4·mA·(KB − KA)/(KA·(3·KB + 4·mA)). -/
theorem deviation_from_linear_volume_mixing (KA KB mA fs : ℝ) (hKA : 0 < KA) (hKB : 0 < KB) (hmA : 0 < mA)
    (efs : fs = KB * (3 * KA + 4 * mA) / (KA * (3 * KB + 4 * mA))) :
    fs - 1 = 4 * mA * (KB - KA) / (KA * (3 * KB + 4 * mA)) := by
  subst efs
  field_simp
  ring

end ElasticModelOfAMisfittingSolute
